import Mathlib

/-!
# Entropy, volume and response ratios of a homogeneous body

A homogeneous body has entropy s, volume v and amount n. The first two theorems use the model energy U = b·s³/(n·v) with a constant b. Its derivatives give the temperature tv = ∂U/∂s at fixed v and n, and the pressure pv = −∂U/∂v at fixed s and n. The quantities s, v, n and b are positive.

The third theorem is not tied to this model. There t is the temperature, cp and cv are the heat capacities of the whole body at constant pressure and constant volume, al is the thermal expansion coefficient (1/v)(∂v/∂t) at constant pressure, and kt and ks are the isothermal and adiabatic compressibilities. Its premises are cv = cp − t·v·al²/kt and ks = kt − t·v·al²/cp, with v, t, cp, al and kt positive.
-/

open Real

namespace EntropyVolumeAndResponseRatiosOf

/-- For the model energy U = b·s³/(n·v), the entropy is n·T²/(9·b·P), where T is the temperature and P the pressure. -/
theorem model_entropy_from_temperature_and_pressure (s v n b pv tv : ℝ) (hs : 0 < s) (hv : 0 < v) (hn : 0 < n) (hb : 0 < b)
    (hne : 9 * b * pv ≠ 0) (epv : pv = -deriv (fun v ↦ b * s ^ 3 / (n * v)) v)
    (etv : tv = deriv (fun s ↦ b * s ^ 3 / (n * v)) s) :
    n * tv ^ 2 / (9 * b * pv) = s := by
  subst etv epv
  have hder1 : HasDerivAt (fun s ↦ b * s ^ 3 / (n * v)) _ s :=
    (((hasDerivAt_id' _).fun_pow 3).const_mul b).div_const (n * v)
  have hder2 : HasDerivAt (fun v ↦ b * s ^ 3 / (n * v)) _ v :=
    (hasDerivAt_const _ (b * s ^ 3)).fun_div ((hasDerivAt_id' _).const_mul n) (by positivity)
  rw [hder1.deriv, hder2.deriv]
  field_simp
  ring

/-- For the model energy U = b·s³/(n·v), the volume is n·T³/(27·b·P²), where T is the temperature and P the pressure. -/
theorem model_volume_from_temperature_and_pressure (s v n b pv tv : ℝ) (hs : 0 < s) (hv : 0 < v) (hn : 0 < n) (hb : 0 < b)
    (hne : 27 * b * pv ^ 2 ≠ 0) (epv : pv = -deriv (fun v ↦ b * s ^ 3 / (n * v)) v)
    (etv : tv = deriv (fun s ↦ b * s ^ 3 / (n * v)) s) :
    n * tv ^ 3 / (27 * b * pv ^ 2) = v := by
  subst etv epv
  have hder1 : HasDerivAt (fun s ↦ b * s ^ 3 / (n * v)) _ s :=
    (((hasDerivAt_id' _).fun_pow 3).const_mul b).div_const (n * v)
  have hder2 : HasDerivAt (fun v ↦ b * s ^ 3 / (n * v)) _ v :=
    (hasDerivAt_const _ (b * s ^ 3)).fun_div ((hasDerivAt_id' _).const_mul n) (by positivity)
  rw [hder1.deriv, hder2.deriv]
  field_simp
  ring

/-- Given the expressions for cv and ks, the ratio of adiabatic to isothermal compressibility equals the ratio of the heat capacity at constant volume to that at constant pressure. -/
theorem compressibility_ratio_eq_heat_capacity_ratio (v t cp al kt cv ks : ℝ) (hv : 0 < v) (ht : 0 < t) (hcp : 0 < cp) (hal : 0 < al)
    (hkt : 0 < kt) (ecv : cv = cp - t * v * al ^ 2 / kt)
    (eks : ks = kt - t * v * al ^ 2 / cp) :
    ks / kt = cv / cp := by
  subst eks ecv
  field_simp

end EntropyVolumeAndResponseRatiosOf
